import Mathlib

/-!
# Recorded rate of a detector with a fixed dead time

A silicon drift detector with its pulse processor is modelled as a counter with one fixed dead time td > 0. Photons arrive as a stationary Poisson process with true rate nr > 0. In a non-paralysable counter each recorded event blocks the counter for the time td, and arrivals during that time have no effect; the mean recorded rate is nr/(1 + nr·td). In a paralysable counter every arrival, recorded or not, starts the dead period anew; the mean recorded rate is nr·exp(−nr·td). These two rate laws are taken as premises, and the theorems compute derivatives at fixed td. In the first two the derivative is taken with respect to the true rate nr. In the third it is taken with respect to sv, an auxiliary real variable with the dimension of a rate, at fixed nr.
-/

open Real

namespace RecordedRateOfADetectorWith

/-- The recorded rate nr/(1 + nr·td) of a non-paralysable counter has the derivative 1/(1 + nr·td)² with respect to the true rate nr. -/
theorem nonparalysable_rate_slope (nr td : ℝ) (hnr : 0 < nr) (htd : 0 < td) :
    deriv (fun nr ↦ nr / (1 + nr * td)) nr = 1 / (1 + nr * td) ^ 2 := by
  have hder : HasDerivAt (fun nr ↦ nr / (1 + nr * td)) _ nr :=
    (hasDerivAt_id' _).fun_div (((hasDerivAt_id' _).mul_const td).const_add 1) (by positivity)
  rw [hder.deriv]
  ring

/-- The recorded rate nr·exp(−nr·td) of a paralysable counter has the derivative (1 − nr·td)·exp(−nr·td) with respect to the true rate nr. -/
theorem paralysable_rate_slope (nr td : ℝ) (hnr : 0 < nr) (htd : 0 < td) :
    deriv (fun nr ↦ nr * exp ((-nr) * td)) nr = (1 - nr * td) * exp ((-nr) * td) := by
  have hder : HasDerivAt (fun nr ↦ nr * exp ((-nr) * td)) _ nr :=
    (hasDerivAt_id' _).fun_mul ((hasDerivAt_id' _).fun_neg.mul_const td).exp
  rw [hder.deriv]
  ring

/-- Minus the derivative of nr·exp(−(nr + sv)·td)/(sv + nr·exp(−(nr + sv)·td)) with respect to sv, taken at sv = 0 where the denominator is nonzero, equals 1/(nr·exp(−nr·td)). This is the reciprocal of the recorded rate of a paralysable counter. -/
theorem neg_deriv_at_zero_eq_reciprocal_paralysable_rate (nr td : ℝ) (hnr : 0 < nr) (htd : 0 < td) (hne : 0 + nr * exp ((-(nr + 0)) * td) ≠ 0) :
    -deriv (fun sv ↦ nr * exp ((-(nr + sv)) * td) / (sv + nr * exp ((-(nr + sv)) * td))) 0 = 1 / (nr * exp ((-nr) * td)) := by
  have hder : HasDerivAt (fun sv ↦ nr * exp ((-(nr + sv)) * td) / (sv + nr * exp ((-(nr + sv)) * td))) _ 0 :=
    ((((hasDerivAt_id' _).const_add nr).fun_neg.mul_const td).exp.const_mul nr).fun_div ((hasDerivAt_id' _).fun_add ((((hasDerivAt_id' _).const_add nr).fun_neg.mul_const td).exp.const_mul nr)) (by positivity)
  rw [hder.deriv]
  field_simp
  ring

end RecordedRateOfADetectorWith
